import Mathlib

/-!
# Relative error of a diffusivity estimated from random-walk trajectories

The diffusivity of arsenic–vacancy pairs in silicon is estimated from the mean squared displacement of N independent trajectories of equal duration. In the model, a pair stays bound and jumps at a constant Poisson rate. All jumps have the same length, and their directions are independent, with zero mean and an isotropic second moment. The relative standard error of the estimate is then ε = √((2/q + 1/nu)/N). Here q is the spatial dimension, taken as a positive real number, nu is the mean number of jumps per trajectory, and w = 1/nu is its reciprocal. The function √(1 + q·w/2) is ε divided by √(2/(q·N)), its leading form for long trajectories. The function √(1 + 2·nu/q) is ε divided by 1/√(N·nu), its leading form for short trajectories.
-/

open Real

namespace RelativeErrorOfADiffusivityEstimated

/-- The ratio of the relative standard error to its leading long-trajectory form, as a function of the reciprocal mean jump number w, has slope q/4 at w = 0. -/
theorem deriv_error_ratio_at_long_trajectory_limit (q : ℝ) (hq : 0 < q) :
    deriv (fun w ↦ √(1 + q * w / 2)) 0 = q / 4 := by
  have hder : HasDerivAt (fun w ↦ √(1 + q * w / 2)) _ 0 :=
    ((((hasDerivAt_id' _).const_mul q).div_const 2).const_add 1).sqrt (by positivity)
  rw [hder.deriv]
  simp
  ring

/-- The ratio of the relative standard error to its leading short-trajectory form, as a function of the mean jump number nu, has slope 1/q at nu = 0. -/
theorem deriv_error_ratio_at_short_trajectory_limit (q : ℝ) (hq : 0 < q) :
    deriv (fun nu ↦ √(1 + 2 * nu / q)) 0 = 1 / q := by
  have hder : HasDerivAt (fun nu ↦ √(1 + 2 * nu / q)) _ 0 :=
    ((((hasDerivAt_id' _).const_mul 2).div_const q).const_add 1).sqrt (by positivity)
  rw [hder.deriv]
  simp
  ring

end RelativeErrorOfADiffusivityEstimated
